import Mathlib

/-!
# Growth of an SiO₂ interlayer beneath an HfO₂ film during ozone pulses

A planar HfO₂ film grows on oxide-free silicon by atomic layer deposition, treated as continuous. During ozone pulses an oxidant crosses the film without loss, in a steady-state profile, and converts silicon into an SiO₂ interlayer.

hs is the film thickness, z the depth below its surface, and vs the film growth per unit ozone exposure time. Cs is the oxidant's surface concentration (its solubility), Ds its diffusivity in the film, and Js its flux. The silicon consumes ks times the local concentration per unit area and time. A unit volume of interlayer takes up Ns oxidant particles.

The interlayer's transport resistance is first neglected. It is then included, assuming equal solubilities in both layers: hsol is the film thickness at interlayer thickness xs, bs is Ds divided by the interlayer diffusivity, ls = Ds/ks, and x0s = Ds·Cs/(Ns·vs). All parameters are positive.
-/

open Real

namespace GrowthOfAnSioInterlayerBeneath

/-- For the linear concentration profile c(z) = Cs − J·z/Ds with J = Cs/(1/ks + hs/Ds), the diffusive flux −Ds·dc/dz at any depth z > 0 equals the flux ks·c(hs) consumed by the silicon. -/
theorem diffusive_flux_equals_interface_reaction_flux (Cs Ds ks hs z : ℝ) (hCs : 0 < Cs) (hDs : 0 < Ds) (hks : 0 < ks) (hhs : 0 < hs)
    (hz : 0 < z) :
    (-Ds) * deriv (fun z ↦ Cs - Cs / (1 / ks + hs / Ds) * z / Ds) z = ks * (Cs - Cs / (1 / ks + hs / Ds) * hs / Ds) := by
  have hder : HasDerivAt (fun z ↦ Cs - Cs / (1 / ks + hs / Ds) * z / Ds) _ z :=
    (((hasDerivAt_id' _).const_mul (Cs / (1 / ks + hs / Ds))).div_const Ds).const_sub Cs
  rw [hder.deriv]
  field_simp
  ring

/-- The flux Cs/(1/ks + hs/Ds) through the reaction and diffusion resistances in series equals Ds·Cs/(Ds/ks + hs). -/
theorem series_resistance_flux_in_terms_of_crossover_length (Cs Ds ks hs Js : ℝ) (hCs : 0 < Cs) (hDs : 0 < Ds) (hks : 0 < ks) (hhs : 0 < hs)
    (eJs : Js = Cs / (1 / ks + hs / Ds)) :
    Js = Ds * Cs / (Ds / ks + hs) := by
  subst eJs
  field_simp

/-- The derivative of the interlayer thickness (Ds·Cs/(Ns·vs))·ln(1 + ks·hs/Ds) with respect to the film thickness hs equals Js/(Ns·vs), where Js = Cs/(1/ks + hs/Ds). -/
theorem logarithmic_interlayer_law_satisfies_oxidant_balance (Cs Ds ks Ns vs hs Js : ℝ) (hCs : 0 < Cs) (hDs : 0 < Ds) (hks : 0 < ks) (hNs : 0 < Ns)
    (hvs : 0 < vs) (hhs : 0 < hs) (eJs : Js = Cs / (1 / ks + hs / Ds)) :
    deriv (fun hs ↦ Ds * Cs / (Ns * vs) * log (1 + ks * hs / Ds)) hs = Js / (Ns * vs) := by
  subst eJs
  have hder : HasDerivAt (fun hs ↦ Ds * Cs / (Ns * vs) * log (1 + ks * hs / Ds)) _ hs :=
    (((((hasDerivAt_id' _).const_mul ks).div_const Ds).const_add 1).log (by positivity)).const_mul (Ds * Cs / (Ns * vs))
  rw [hder.deriv]
  field_simp

/-- For xs > 0, the film thickness hsol = (ls + bs·x0s)·(exp(xs/x0s) − 1) − bs·xs satisfies the growth equation with interlayer resistance, d(hsol)/d(xs) = (ls + hsol + bs·xs)/x0s. -/
theorem film_thickness_solves_growth_equation_with_interlayer_resistance (xs bs ls x0s hsol : ℝ) (hxs : 0 < xs) (hbs : 0 < bs) (hls : 0 < ls) (hx0s : 0 < x0s)
    (ehsol : hsol = (ls + bs * x0s) * (exp (xs / x0s) - 1) - bs * xs) :
    deriv (fun xs ↦ (ls + bs * x0s) * (exp (xs / x0s) - 1) - bs * xs) xs = (ls + hsol + bs * xs) / x0s := by
  subst ehsol
  have hder : HasDerivAt (fun xs ↦ (ls + bs * x0s) * (exp (xs / x0s) - 1) - bs * xs) _ xs :=
    ((((hasDerivAt_id' _).div_const x0s).exp.sub_const 1).const_mul (ls + bs * x0s)).fun_sub ((hasDerivAt_id' _).const_mul bs)
  rw [hder.deriv]
  field_simp
  ring

/-- The film thickness (ls + bs·x0s)·(exp(xs/x0s) − 1) − bs·xs is zero at interlayer thickness xs = 0. -/
theorem film_thickness_vanishes_at_zero_interlayer_thickness (bs ls x0s : ℝ) (hbs : 0 < bs) (hls : 0 < ls) (hx0s : 0 < x0s) :
    (ls + bs * x0s) * (exp (0 / x0s) - 1) - bs * 0 = 0 := by
  norm_num

end GrowthOfAnSioInterlayerBeneath
